import Mathlib

/-!
# Fluctuation Hall conductivity above Tc: complex relaxation constant and weak-field expansions

Gaussian fluctuations in a superconducting layer of thickness d obey time-dependent Ginzburg-Landau theory with relaxation constant γ₁ + iγ₂ and quadratic coefficient a₀ε, where ε = ln(T/Tc). The premises are gauge invariance, the BCS damping γ₁ = πħa₀/(8k_B·Tc), and that a potential φ shifts the electron chemical potential μ by −qφ/2.

The first two theorems use ħ = k_B = 1 and the test function Tc(μ) = 1 + μ²: aa is a₀, Tt the temperature T, mu is μ, ph is φ, qq the pair charge q (taken positive there, physically −2e), and g2test is γ₂ = −(a₀/2)·d(ln Tc)/dμ.

The last two take the weak-field expansions of the Landau-level sums as given: ep is ε, et is η = γ₂/γ₁, and hh is h = 2e|B|ξ²/ħ, with perpendicular field B and coherence length ξ.
-/

open Real

namespace FluctuationHallConductivityAboveTcComplex

/-- For the test function Tc(μ) = 1 + μ² and positive q, μ, a₀ and T, the derivative of a₀ ln(T/Tc(μ − qφ/2)) with respect to φ at φ = 0 equals −γ₂q, where γ₂ = −(a₀/2)·d(ln Tc)/dμ. -/
theorem potential_derivative_of_quadratic_coefficient_for_test_tc (qq mu aa Tt g2test : ℝ) (hqq : 0 < qq) (hmu : 0 < mu) (haa : 0 < aa) (hTt : 0 < Tt)
    (hne : 1 + (mu - qq * 0 / 2) ^ 2 ≠ 0)
    (eg2test : g2test = (-(aa / 2)) * deriv (fun mu ↦ log (1 + mu ^ 2)) mu) :
    deriv (fun ph ↦ aa * log (Tt / (1 + (mu - qq * ph / 2) ^ 2))) 0 = (-g2test) * qq := by
  subst eg2test
  have hder1 : HasDerivAt (fun ph ↦ aa * log (Tt / (1 + (mu - qq * ph / 2) ^ 2))) _ 0 :=
    (((hasDerivAt_const _ Tt).fun_div ((((((hasDerivAt_id' _).const_mul qq).div_const 2).const_sub mu).fun_pow 2).const_add 1) (by positivity)).log (by positivity)).const_mul aa
  have hder2 : HasDerivAt (fun mu ↦ log (1 + mu ^ 2)) _ mu :=
    (((hasDerivAt_id' _).fun_pow 2).const_add 1).log (by positivity)
  rw [hder1.deriv, hder2.deriv]
  field_simp
  ring

/-- For the test function Tc(μ) = 1 + μ² and positive μ and a₀, the ratio of γ₂ = −(a₀/2)·d(ln Tc)/dμ to γ₁ = πa₀/(8Tc) equals −(4Tc/π)·d(ln Tc)/dμ. -/
theorem imaginary_to_real_relaxation_ratio_for_test_tc (mu aa g2test : ℝ) (hmu : 0 < mu) (haa : 0 < aa)
    (eg2test : g2test = (-(aa / 2)) * deriv (fun mu ↦ log (1 + mu ^ 2)) mu) :
    g2test / (aa * π / (8 * (1 + mu ^ 2))) = (-(4 * (1 + mu ^ 2) / π)) * deriv (fun mu ↦ log (1 + mu ^ 2)) mu := by
  subst eg2test
  have hder : HasDerivAt (fun mu ↦ log (1 + mu ^ 2)) _ mu :=
    (((hasDerivAt_id' _).fun_pow 2).const_add 1).log (by positivity)
  rw [hder.deriv]
  field_simp
  ring

/-- For positive ε and h, multiplying the truncated weak-field expansion of the longitudinal Landau-level sum by h²/2 gives [1 − (3 + η²)h²/(6ε²)]/(16ε). This is the truncated σxx in units of e²(1 + η²)/(ħd). -/
theorem longitudinal_conductivity_from_truncated_weak_field_sum (ep hh et : ℝ) (hep : 0 < ep) (hhh : 0 < hh) :
    hh ^ 2 / 2 * (1 / (8 * hh ^ 2 * ep) - 1 / (12 * ep ^ 3) + (1 - et ^ 2) / (48 * ep ^ 3)) = (1 - (3 + et ^ 2) / 6 * hh ^ 2 / ep ^ 2) / (16 * ep) := by
  field_simp
  ring

/-- For positive ε and h, multiplying the truncated weak-field expansion of the Hall Landau-level sum by h³/2 gives h[1 − (17 + 3η²)h²/(10ε²)]/(48ε²). This is the truncated σxy without its factor −sgn(qB)·η·e²(1 + η²)/(ħd). -/
theorem hall_conductivity_from_truncated_weak_field_sum (ep hh et : ℝ) (hep : 0 < ep) (hhh : 0 < hh) :
    hh ^ 3 / 2 * (1 / (24 * hh ^ 2 * ep ^ 2) - 1 / (12 * ep ^ 4) + (1 - et ^ 2) / (80 * ep ^ 4)) = hh * (1 - (17 + 3 * et ^ 2) / 10 * hh ^ 2 / ep ^ 2) / (48 * ep ^ 2) := by
  field_simp
  ring

end FluctuationHallConductivityAboveTcComplex
